import Mathlib

/-!
# Shear stress in the bonding layer of a thermally mismatched chip and substrate

A chip (thickness ha, Young's modulus Ya) is bonded onto a substrate (hb, Yb) by a shear-spring layer (thickness ts, shear modulus Gs) along −L≤x≤L. Both adherends are free-ended elastic Euler–Bernoulli beams sharing one deflection, of slope ph. Their mid-planes, ds apart, have axial displacements ua (chip) and ub. The mismatch strain em is the chip's free thermal strain minus the substrate's.

Per unit width, Ds is the summed bending stiffness, Cs = 1/(Ya·ha) + 1/(Yb·hb) + ds²/Ds the combined compliance, and N(x) = −(em/Cs)(1 − cosh(ks·x)/cosh(ks·L)) the chip's axial force, tension positive. Here ks = √(Gs·Cs/ts) is the inverse transfer length; taus is the layer's shear stress.

The coefficients ba (chip) and bb are each adherend's fraction of Ds times ds over its thickness. Ys and hs are the modulus and thickness of equal adherends.
-/

open Real

namespace ShearStressInTheBondingLayer

/-- The axial displacement of the layer's upper face relative to its lower face, divided by the layer thickness, plus the slope, equals (ua − ub + ds·ph)/ts. This form of the layer's shear strain is stated for positive displacements and slope. -/
theorem layer_shear_strain_from_midplane_displacements (ts ha hb ua ub ph ds : ℝ) (hts : 0 < ts) (hha : 0 < ha) (hhb : 0 < hb) (hua : 0 < ua)
    (hub : 0 < ub) (hph : 0 < ph) (eds : ds = (ha + hb) / 2 + ts) :
    (ua + ha * ph / 2 - (ub - hb * ph / 2)) / ts + ph = (ua - ub + ds * ph) / ts := by
  subst eds
  field_simp
  ring

/-- The chip's axial force N vanishes at the end x = L, stated as N(L) + em = em for positive mismatch strain. -/
theorem chip_axial_force_vanishes_at_right_end (L Gs ts Cs em : ℝ) (hL : 0 < L) (hGs : 0 < Gs) (hts : 0 < ts) (hCs : 0 < Cs)
    (hem : 0 < em) :
    (-(em / Cs)) * (1 - cosh (√(Gs * Cs / ts) * L) / cosh (√(Gs * Cs / ts) * L)) + em = em := by
  field_simp
  ring

/-- The chip's axial force N vanishes at the end x = −L, stated as N(−L) + em = em for positive mismatch strain. -/
theorem chip_axial_force_vanishes_at_left_end (L Gs ts Cs em : ℝ) (hL : 0 < L) (hGs : 0 < Gs) (hts : 0 < ts) (hCs : 0 < Cs)
    (hem : 0 < em) :
    (-(em / Cs)) * (1 - cosh (√(Gs * Cs / ts) * (-L)) / cosh (√(Gs * Cs / ts) * L)) + em = em := by
  simp only [Real.sinh_eq, Real.cosh_eq, Real.tanh_eq_sinh_div_cosh]
  field_simp
  ring

/-- For x > 0 and positive mismatch strain, the derivative of the chip's axial force N with respect to x equals the layer's shear stress taus = Gs·em·sinh(ks·x)/(ts·ks·cosh(ks·L)). -/
theorem axial_force_derivative_eq_layer_shear_stress (x L Gs ts Cs em ks taus : ℝ) (hx : 0 < x) (hL : 0 < L) (hGs : 0 < Gs) (hts : 0 < ts)
    (hCs : 0 < Cs) (hem : 0 < em) (eks : ks = √(Gs * Cs / ts))
    (etaus : taus = Gs * em * sinh (ks * x) / (ts * ks * cosh (ks * L))) :
    deriv (fun x ↦ (-(em / Cs)) * (1 - cosh (√(Gs * Cs / ts) * x) / cosh (√(Gs * Cs / ts) * L))) x = taus := by
  subst etaus eks
  have hder : HasDerivAt (fun x ↦ (-(em / Cs)) * (1 - cosh (√(Gs * Cs / ts) * x) / cosh (√(Gs * Cs / ts) * L))) _ x :=
    ((((hasDerivAt_id' _).const_mul (√(Gs * Cs / ts))).cosh.div_const (cosh (√(Gs * Cs / ts) * L))).const_sub 1).const_mul (-(em / Cs))
  rw [hder.deriv]
  grind

/-- For adherends of equal modulus Ys and equal thickness hs, with the layer thickness set to zero, the two stretching terms and the bending term of the combined compliance add up to 8/(Ys·hs). -/
theorem combined_compliance_of_equal_adherends_at_zero_layer_thickness (Ys hs : ℝ) (hYs : 0 < Ys) (hhs : 0 < hs) :
    1 / (Ys * hs) + 1 / (Ys * hs) + 12 * ((hs + hs) / 2 + 0) ^ 2 / (Ys * hs ^ 3 + Ys * hs ^ 3) = 8 / (Ys * hs) := by
  field_simp
  ring

/-- The factors ha·(1/2 − ba) and hb·(1/2 − bb), which are the transverse forces in chip and substrate per unit width and per unit shear stress of the layer, add up to minus the layer thickness. -/
theorem adherend_transverse_force_factors_sum_to_neg_layer_thickness (ts Ya Yb ha hb Ds ds ba bb : ℝ) (hts : 0 < ts) (hYa : 0 < Ya) (hYb : 0 < Yb)
    (hha : 0 < ha) (hhb : 0 < hb) (eDs : Ds = (Ya * ha ^ 3 + Yb * hb ^ 3) / 12)
    (eds : ds = (ha + hb) / 2 + ts) (eba : ba = ds * (Ya * ha ^ 3 / 12) / (ha * Ds))
    (ebb : bb = ds * (Yb * hb ^ 3 / 12) / (hb * Ds)) :
    ha * (1 / 2 - ba) + hb * (1 / 2 - bb) = -ts := by
  subst ebb eba eds eDs
  field_simp
  ring

end ShearStressInTheBondingLayer
